import Mathlib

/-!
# Linearising the inversion charge of a long-channel MOSFET

An n-channel MOSFET has a uniformly doped p-type body. The inversion layer is treated as a charge sheet with no potential drop across it, and the depletion charge per area has magnitude g·C_ox·√p, where C_ox is the gate-oxide capacitance per area. Here p is the surface potential relative to the neutral body and g is the constant body factor. U is the gate voltage relative to the body, minus the flat-band voltage. The voltage balance then gives the magnitude of the inversion charge per area, divided by C_ox, as U − p − g√p. The pinch-off surface potential a is the value of p at which this charge vanishes, so U = a + g√a. The slope factor is 1 + g/(2√a).
-/

open Real

namespace LinearisingTheInversionChargeOfA

/-- At fixed U, the derivative of the inversion charge magnitude per area, divided by C_ox, with respect to the surface potential p is −(1 + g/(2√p)). -/
theorem deriv_inversion_charge_wrt_surface_potential (U g p : ℝ) (hU : 0 < U) (hg : 0 < g) (hp : 0 < p) :
    deriv (fun p ↦ U - p - g * √p) p = -(1 + g / (2 * √p)) := by
  have hder : HasDerivAt (fun p ↦ U - p - g * √p) _ p :=
    ((hasDerivAt_id' _).const_sub U).fun_sub (((hasDerivAt_id' _).sqrt (by positivity)).const_mul g)
  rw [hder.deriv]
  ring

/-- The inversion charge magnitude per area, divided by C_ox, minus its tangent at the pinch-off surface potential a equals g(√a − √p)²/(2√a). -/
theorem inversion_charge_sub_pinch_off_tangent (g p a : ℝ) (hg : 0 < g) (hp : 0 < p) (ha : 0 < a) :
    a + g * √a - p - g * √p - (1 + g / (2 * √a)) * (a - p) = g * (√a - √p) ^ 2 / (2 * √a) := by
  grind

end LinearisingTheInversionChargeOfA
